import Mathlib

/-!
# Fermi-level shift and phonon softening in a two-pocket model

A model of hole-doped, buckled LiBC has two hole pockets, σ and π, that shift rigidly with the boron coordinate h, at zero temperature and fixed electron number. The transfer t = (δn_σ − δn_π)/2, where δn is a pocket's change in electrons per cell, costs the energy Ut²/2. Primes denote d/dh at the static buckling.

n1, n2 are the Fermi-level densities of states per cell N_σ, N_π; d1, d2 are the bare deformation potentials D_σ, D_π (unscreened level shifts per unit h); uu is U. The theorems take these five to be positive. Also given are:
nrs = N_r = N_σN_π/(N_σ + N_π);
tsy = t′ = −N_r(D_σ − D_π)/(1 + UN_r), the transfer rate;
v1 = V_σ′ = D_σ + Ut′/2 and v2 = V_π′ = D_π − Ut′/2, the screened deformation potentials;
msy = μ′ = (N_σV_σ′ + N_πV_π′)/(N_σ + N_π), the Fermi-level shift.
-/

open Real

namespace FermiLevelShiftAndPhononSoftening

/-- With the given transfer rate t′, the response −N_σ(V_σ′ − μ′) of the σ pocket's electron number to its screened shift relative to the Fermi level equals t′ itself. -/
theorem transfer_rate_is_self_consistent (n1 n2 d1 d2 uu nrs tsy v1 v2 msy : ℝ) (hn1 : 0 < n1) (hn2 : 0 < n2) (hd1 : 0 < d1)
    (hd2 : 0 < d2) (huu : 0 < uu) (enrs : nrs = n1 * n2 / (n1 + n2))
    (etsy : tsy = (-nrs) * (d1 - d2) / (1 + uu * nrs)) (ev1 : v1 = d1 + uu * tsy / 2)
    (ev2 : v2 = d2 - uu * tsy / 2) (emsy : msy = (n1 * v1 + n2 * v2) / (n1 + n2)) :
    (-n1) * (v1 - msy) = tsy := by
  subst emsy ev2 ev1 etsy enrs
  field_simp
  ring

/-- The Fermi-level shift μ′ equals the average of the bare deformation potentials, weighted by the densities of states, plus the interaction term (N_σ − N_π)Ut′/[2(N_σ + N_π)]. -/
theorem fermi_shift_eq_bare_average_plus_interaction_term (n1 n2 d1 d2 uu nrs tsy v1 v2 msy : ℝ) (hn1 : 0 < n1) (hn2 : 0 < n2) (hd1 : 0 < d1)
    (hd2 : 0 < d2) (huu : 0 < uu) (enrs : nrs = n1 * n2 / (n1 + n2))
    (etsy : tsy = (-nrs) * (d1 - d2) / (1 + uu * nrs)) (ev1 : v1 = d1 + uu * tsy / 2)
    (ev2 : v2 = d2 - uu * tsy / 2) (emsy : msy = (n1 * v1 + n2 * v2) / (n1 + n2)) :
    msy = (n1 * d1 + n2 * d2) / (n1 + n2) + (n1 - n2) * uu * tsy / (2 * (n1 + n2)) := by
  subst emsy ev2 ev1 etsy enrs
  field_simp
  ring

/-- The intraband term −(N_σV_σ′² + N_πV_π′²), the Fermi-level shift term (N_σ + N_π)μ′² and the interaction term −Ut′² of the force constant sum to −N_r(D_σ − D_π)²/(1 + UN_r). -/
theorem force_constant_response_terms_closed_form (n1 n2 d1 d2 uu nrs tsy v1 v2 msy : ℝ) (hn1 : 0 < n1) (hn2 : 0 < n2) (hd1 : 0 < d1)
    (hd2 : 0 < d2) (huu : 0 < uu) (enrs : nrs = n1 * n2 / (n1 + n2))
    (etsy : tsy = (-nrs) * (d1 - d2) / (1 + uu * nrs)) (ev1 : v1 = d1 + uu * tsy / 2)
    (ev2 : v2 = d2 - uu * tsy / 2) (emsy : msy = (n1 * v1 + n2 * v2) / (n1 + n2)) :
    (-(n1 * v1 ^ 2 + n2 * v2 ^ 2)) + (n1 + n2) * msy ^ 2 - uu * tsy ^ 2 = (-nrs) * (d1 - d2) ^ 2 / (1 + uu * nrs) := by
  subst emsy ev2 ev1 etsy enrs
  field_simp
  ring

end FermiLevelShiftAndPhononSoftening
